import Mathlib

/-!
# Algebra of a four-orbital linearised GW model of H⁻ and Li⁺: gap, density moments and shell populations

A two-electron ion (H⁻, Li⁺) of nuclear charge Zs is modelled, in atomic units, by one s and three p orbitals with common exponent zt. The following expressions are taken as given. Linearised GW starts from the exchange-correlation potential ls·Σˣ − (1−ls)·V_H/2 (Σˣ exchange operator, V_H Hartree potential). The Coulomb integrals are J₀ = 5zt/8 (s–s), J = 7zt/16 (s–p) and K = 7zt/96 (s–p exchange). The gap is Δ = zt·Ds/96, and xs = Ω/Δ, where the RPA frequency Ω obeys Ω² = Δ²+4ΔK. The p-shell occupation per spin is fs = 3(xs−1)²/(8xs). The spin-summed s and p populations, pops and popp, are 2(1−fs) and 2fs; alternatively 2(1−fh) and 2fp, with separate hole and particle weights; or left free. The density n has moments M₋₁ = ∫(n/r)d³r = zt·(pops+popp/2) and M₁ = ∫r·n d³r = (3pops+5popp)/(2zt); at the nucleus, n(0) = pops·zt³/π.
-/

open Real

namespace AlgebraOfAFourOrbitalLinearised

/-- The prefactor of the radial integral for K, twice the product of the squared angular factor 4π/3 and the squared s–p normalisation factor zt⁴/π, equals 32zt⁸/9. -/
theorem exchange_integral_prefactor (zt : ℝ) (hzt : 0 < zt) :
    2 * (4 * π / 3) ^ 2 * (zt ^ 4 / π) ^ 2 = 32 * zt ^ 8 / 9 := by
  field_simp
  ring

/-- The p orbital energy minus the s orbital energy, each written as the sum of its kinetic, nuclear, Hartree and starting-potential terms, equals zt·(48Zs − 18 + 35ls)/96. -/
theorem sp_orbital_energy_gap (zt Zs ls : ℝ) (hzt : 0 < zt) (hZs : 0 < Zs) (hls : 0 < ls) :
    zt ^ 2 / 2 - Zs * zt / 2 + 2 * 7 * zt / 16 - ls * 7 * zt / 96 - (1 - ls) * 7 * zt / 16 - (zt ^ 2 / 2 - Zs * zt + 2 * 5 * zt / 8 - ls * 5 * zt / 8 - (1 - ls) * 5 * zt / 8) = zt * (48 * Zs - 18 + 35 * ls) / 96 := by
  ring

/-- The squared ratio of the RPA frequency to the gap, 1 + 4K/Δ, equals 1 + 28/Ds and so does not depend on the exponent zt. -/
theorem squared_rpa_frequency_to_gap_ratio (zt Ds : ℝ) (hzt : 0 < zt) (hDs : 0 < Ds) :
    1 + 4 * (7 * zt / 96) / (zt * Ds / 96) = 1 + 28 / Ds := by
  field_simp
  ring

/-- With the shell populations 2(1 − fs) and 2fs, the moment product M₋₁M₁, written with the exponent cancelled, equals 6 + fs − 2fs². -/
theorem moment_product_from_p_occupation (fs : ℝ) (hfs : 0 < fs) :
    (2 * (1 - fs) + fs) * (3 * 2 * (1 - fs) + 5 * 2 * fs) / 2 = 6 + fs - 2 * fs ^ 2 := by
  ring

/-- For xs > 0, xs times the derivative of the p-shell occupation 3(xs − 1)²/(8xs) with respect to xs equals 3(xs + 1)(xs − 1)/(8xs). -/
theorem log_derivative_of_p_occupation_in_frequency_ratio (xs : ℝ) (hxs : 0 < xs) :
    xs * deriv (fun xs ↦ 3 * (xs - 1) ^ 2 / (8 * xs)) xs = (xs + 1) * 3 * (xs - 1) / (8 * xs) := by
  have hder : HasDerivAt (fun xs ↦ 3 * (xs - 1) ^ 2 / (8 * xs)) _ xs :=
    ((((hasDerivAt_id' _).sub_const 1).fun_pow 2).const_mul 3).fun_div ((hasDerivAt_id' _).const_mul 8) (by positivity)
  rw [hder.deriv]
  field_simp
  ring

/-- With the shell populations 2(1 − fh) and 2fp, the moment product M₋₁M₁ equals 6 − 12fh + 13fp + 6fh² − 13fh·fp + 5fp². -/
theorem moment_product_with_separate_hole_and_particle_weights (fh fp : ℝ) (hfh : 0 < fh) (hfp : 0 < fp) :
    (2 * (1 - fh) + fp) * (6 * (1 - fh) + 10 * fp) / 2 = 6 - 12 * fh + 13 * fp + 6 * fh ^ 2 - 13 * fh * fp + 5 * fp ^ 2 := by
  ring

/-- In terms of the scaled moments u = M₋₁/zt = pops + popp/2 and v = zt·M₁ = (3pops + 5popp)/2, the s population equals (10u − 2v)/7. -/
theorem s_population_from_scaled_moments (pops popp : ℝ) (hpops : 0 < pops) (hpopp : 0 < popp) :
    (10 * (pops + popp / 2) - 2 * (3 * pops + 5 * popp) / 2) / 7 = pops := by
  ring

/-- In terms of the scaled moments u = M₋₁/zt and v = zt·M₁, the p population equals (4v − 6u)/7. -/
theorem p_population_from_scaled_moments (pops popp : ℝ) (hpops : 0 < pops) (hpopp : 0 < popp) :
    (4 * (3 * pops + 5 * popp) / 2 - 6 * (pops + popp / 2)) / 7 = popp := by
  ring

/-- For any positive exponent and shell populations, the model's two moments and its density at the nucleus satisfy 2M₁·zt⁴ + 7π·n(0) = 10M₋₁·zt². -/
theorem quadratic_relation_for_squared_exponent (zt pops popp : ℝ) (hzt : 0 < zt) (hpops : 0 < pops) (hpopp : 0 < popp) :
    2 * ((3 * pops + 5 * popp) / (2 * zt)) * zt ^ 4 + 7 * pops * zt ^ 3 = 10 * zt * (pops + popp / 2) * zt ^ 2 := by
  field_simp
  ring

end AlgebraOfAFourOrbitalLinearised
